import Mathlib

/-!
# Electron-number noise in staircase programming of a floating-gate cell

A floating-gate cell is programmed by gate pulses of equal duration whose amplitude rises by the same step each time. Electrons enter one at a time and none leaves. At fixed gate voltage the injection rate is proportional to exp(−a·n), where n is the number of electrons already injected and a > 0 is the feedback per electron. For late pulses the mean gain is m electrons per pulse, and t = exp(−a·m) is the factor by which a deviation of n from its mean staircase shrinks on average from one pulse to the next. The variances and covariances used here hold for late pulses at leading order in small a, with a·m held fixed. They enter as given expressions, and the theorems prove the algebra that combines them.
-/

open Real

namespace ElectronNumberNoiseInStaircaseProgramming

/-- The variance from correcting the inherited deviation, (1 − t)²/(2a), and the variance of the fresh injection noise, (1 − t²)/(2a), add up to (1 − t)/a, the variance of the electron number gained in one pulse. -/
theorem inherited_and_fresh_noise_sum_to_single_pulse_variance (a t : ℝ) (ha : 0 < a) (ht : 0 < t) :
    (1 - t) ^ 2 / (2 * a) + (1 - t ^ 2) / (2 * a) = (1 - t) / a := by
  ring

/-- The variances of three successive single-pulse gains, combined with the negative covariance terms of neighbouring pulses and of the first and third pulse, add up to (1 − t³)/a, the variance of the electron number gained over the three pulses. -/
theorem three_pulse_variance_from_single_gains_and_covariances (a t : ℝ) (ha : 0 < a) (ht : 0 < t) :
    3 * (1 - t) / a - 2 * (1 - t) ^ 2 / a - t * (1 - t) ^ 2 / a = (1 - t ^ 3) / a := by
  ring

end ElectronNumberNoiseInStaircaseProgramming
